import Mathlib

/-!
# Roughness of site-by-site oxidation at the Si–SiO₂ interface

Silicon under a growing oxide is divided into equal columns. Each oxidation event moves one column's interface a distance hh deeper. The squared width W² is the mean squared depth minus the squared mean depth. For three columns, y1, y2, y3 are the depths; in layer-by-layer oxidation, a fraction th of the columns lies at depth y1 + hh and the rest at y1.

For a column stepping randomly without memory from a flat start, G = Σₙ Pₙxⁿ generates the probabilities Pₙ of n steps by time t, with x an auxiliary variable. The master equation gives ∂G/∂t = (stepping rate)·(x − 1)G. The rate is either the constant r or, as a time-dependent example, r/√(1 + t), with r its initial value. lam is the rate integrated from 0 to t. All variables are taken positive.
-/

open Real

namespace RoughnessOfSiteBySiteOxidation

/-- For a constant stepping rate r, the function G = exp[rt(x − 1)] satisfies ∂G/∂t = r(x − 1)G. -/
theorem generating_function_solves_constant_rate_equation (x t r : ℝ) (hx : 0 < x) (ht : 0 < t) (hr : 0 < r) :
    deriv (fun t ↦ exp (r * t * (x - 1))) t = r * (x - 1) * exp (r * t * (x - 1)) := by
  have hder : HasDerivAt (fun t ↦ exp (r * t * (x - 1))) _ t :=
    (((hasDerivAt_id' _).const_mul r).mul_const (x - 1)).exp
  rw [hder.deriv]
  ring

/-- The derivative of G = exp[lam·(x − 1)] with respect to x at x = 1, which is the mean step count of a column, equals lam. -/
theorem mean_step_count_from_generating_function (lam : ℝ) (hlam : 0 < lam) :
    deriv (fun x ↦ exp (lam * (x - 1))) 1 = lam := by
  have hder : HasDerivAt (fun x ↦ exp (lam * (x - 1))) _ 1 :=
    (((hasDerivAt_id' _).sub_const 1).const_mul lam).exp
  rw [hder.deriv]
  norm_num

/-- When the first of three columns advances by hh, W² changes by (hh/3)[2d + (1 − 1/3)hh], where d = y1 − (y1 + y2 + y3)/3 is that column's offset from the mean depth before the event. -/
theorem squared_width_change_in_one_event_three_columns (hh y1 y2 y3 : ℝ) (hhh : 0 < hh) (hy1 : 0 < y1) (hy2 : 0 < y2) (hy3 : 0 < y3) :
    ((y1 + hh) ^ 2 + y2 ^ 2 + y3 ^ 2) / 3 - ((y1 + hh + y2 + y3) / 3) ^ 2 - ((y1 ^ 2 + y2 ^ 2 + y3 ^ 2) / 3 - ((y1 + y2 + y3) / 3) ^ 2) = hh / 3 * (2 * (y1 - (y1 + y2 + y3) / 3) + (1 - 1 / 3) * hh) := by
  ring

/-- For the stepping rate r/√(1 + t), the function G = exp[2r(√(1 + t) − 1)(x − 1)] satisfies ∂G/∂t = (r/√(1 + t))(x − 1)G. -/
theorem generating_function_solves_decaying_rate_equation (x t r : ℝ) (hx : 0 < x) (ht : 0 < t) (hr : 0 < r) :
    deriv (fun t ↦ exp (2 * r * (√(1 + t) - 1) * (x - 1))) t = r / √(1 + t) * (x - 1) * exp (2 * r * (√(1 + t) - 1) * (x - 1)) := by
  have hder : HasDerivAt (fun t ↦ exp (2 * r * (√(1 + t) - 1) * (x - 1))) _ t :=
    ((((((hasDerivAt_id' _).const_add 1).sqrt (by positivity)).sub_const 1).const_mul (2 * r)).mul_const (x - 1)).exp
  rw [hder.deriv]
  ring

/-- An interface with a fraction th of its columns at depth y1 + hh and the rest at depth y1 has W² = hh²·th·(1 − th). -/
theorem layer_by_layer_squared_width (hh y1 th : ℝ) (hhh : 0 < hh) (hy1 : 0 < y1) (hth : 0 < th) :
    th * (y1 + hh) ^ 2 + (1 - th) * y1 ^ 2 - (th * (y1 + hh) + (1 - th) * y1) ^ 2 = hh ^ 2 * th * (1 - th) := by
  ring

/-- For three columns, the sum of the squared depth differences over all ordered pairs equals 2·3²·W². -/
theorem pair_difference_sum_from_squared_width_three_columns (y1 y2 y3 : ℝ) (hy1 : 0 < y1) (hy2 : 0 < y2) (hy3 : 0 < y3) :
    2 * ((y1 - y2) ^ 2 + (y1 - y3) ^ 2 + (y2 - y3) ^ 2) = 2 * 3 ^ 2 * ((y1 ^ 2 + y2 ^ 2 + y3 ^ 2) / 3 - ((y1 + y2 + y3) / 3) ^ 2) := by
  ring

end RoughnessOfSiteBySiteOxidation
